import Mathlib

/-!
# Gas nucleus in water: gas content, gas transfer and the effect of heating

A spherical nucleus of ideal gas and water vapour, with radius r and surface tension g, is in mechanical equilibrium in water at pressure P. With vapour pressure pw, its gas pressure is P−pw+2g/r. In the gas-amount theorem, q is RT, gas constant times temperature.

Two dissolved gases have equilibrium (Henry) pressures a1, a2. Each enters the nucleus at a molar rate equal to its transfer coefficient (G1, G2) times its equilibrium pressure minus its partial pressure inside. These partial pressures are assumed to be lam·a1, lam·a2.

In the temperature theorem, t is temperature and q is R alone. At fixed mole fraction, one dissolved gas has equilibrium pressure A·exp(hs/(q·t)); the vapour pressure is Bv·exp(−Lv/(q·t)). The prefactors A, Bv and the molar enthalpies of dissolution, hs (negative if heat is released), and vaporisation, Lv, are taken as constant.
-/

open Real

namespace GasNucleusInWaterGasContent

/-- At fixed temperature and liquid pressure, the amount of gas in the nucleus, 4πr³/(3q)·(P − pw + 2g/r) with water vapour excluded, has the derivative 4πr²/q·(P − pw + 4g/(3r)) with respect to the radius. Here q = RT. -/
theorem gas_amount_derivative_wrt_radius (r P pw g q : ℝ) (hr : 0 < r) (hP : 0 < P) (hpw : 0 < pw) (hg : 0 < g) (hq : 0 < q) :
    deriv (fun r ↦ 4 * π * r ^ 3 / (3 * q) * (P - pw + 2 * g / r)) r = 4 * π * r ^ 2 / q * (P - pw + 4 * g / (3 * r)) := by
  have hder : HasDerivAt (fun r ↦ 4 * π * r ^ 3 / (3 * q) * (P - pw + 2 * g / r)) _ r :=
    ((((hasDerivAt_id' _).fun_pow 3).const_mul (4 * π)).div_const (3 * q)).fun_mul (((hasDerivAt_const _ (2 * g)).fun_div (hasDerivAt_id' _) (by positivity)).const_add (P - pw))
  rw [hder.deriv]
  field_simp
  ring

/-- If the partial pressures of two gases in the nucleus are the same multiple lam = (P + 2g/r − pw)/(a1 + a2) of their equilibrium pressures, the total molar rate of gas entry equals the weighted mean transfer coefficient (G1·a1 + G2·a2)/(a1 + a2) times a1 + a2 + pw − P − 2g/r. -/
theorem two_gas_transfer_rate_at_proportional_composition (r P pw g a1 a2 G1 G2 lam : ℝ) (hr : 0 < r) (hP : 0 < P) (hpw : 0 < pw) (hg : 0 < g)
    (ha1 : 0 < a1) (ha2 : 0 < a2) (hG1 : 0 < G1) (hG2 : 0 < G2)
    (elam : lam = (P + 2 * g / r - pw) / (a1 + a2)) :
    G1 * (a1 - lam * a1) + G2 * (a2 - lam * a2) = (G1 * a1 + G2 * a2) / (a1 + a2) * (a1 + a2 + pw - P - 2 * g / r) := by
  subst elam
  field_simp
  ring

/-- The sum of the dissolved gas's equilibrium pressure p* = A·exp(hs/(q·t)) and the vapour pressure pw = Bv·exp(−Lv/(q·t)) has the derivative (−hs·p* + Lv·pw)/(q·t²) with respect to the temperature t. Here q = R. -/
theorem equilibrium_gas_plus_vapour_pressure_derivative_wrt_temperature (q t A Bv Lv hs : ℝ) (hq : 0 < q) (ht : 0 < t) (hA : 0 < A) (hBv : 0 < Bv) (hLv : 0 < Lv) :
    deriv (fun t ↦ A * exp (hs / (q * t)) + Bv * exp ((-Lv) / (q * t))) t = ((-hs) * A * exp (hs / (q * t)) + Lv * Bv * exp ((-Lv) / (q * t))) / (q * t ^ 2) := by
  have hder : HasDerivAt (fun t ↦ A * exp (hs / (q * t)) + Bv * exp ((-Lv) / (q * t))) _ t :=
    (((hasDerivAt_const _ hs).fun_div ((hasDerivAt_id' _).const_mul q) (by positivity)).exp.const_mul A).fun_add (((hasDerivAt_const _ (-Lv)).fun_div ((hasDerivAt_id' _).const_mul q) (by positivity)).exp.const_mul Bv)
  rw [hder.deriv]
  field_simp
  ring

end GasNucleusInWaterGasContent
